import Mathlib

/-!
# Relative adsorption at a liquid–vapour interface and a site model for the surface tension

A liquid and its vapour coexist across a planar interface. Solvent (1) and solute (2) have bulk number densities r1l, r2l (liquid) and r1v, r2v (vapour); sliq, svap are entropies per volume. D1, D2, Ds are the liquid-minus-vapour differences. G1, G2 and sexc are the adsorptions and excess entropy per area at a dividing surface; moving it by dsh towards the vapour subtracts D1·dsh, D2·dsh, Ds·dsh respectively.

At fixed temperature, with tt = k_BT, Gibbs' equation gives the relative adsorption as −∂γ/∂mu, where γ is surface tension and mu the solute chemical potential; uu = exp(mu/tt). In the site model, solute atoms occupy nn independent, equivalent sites per area, at most one each; an occupied site has partition function Kk. For oxygen supplied by ideal O₂ at partial pressure Ps, Kk·uu = √(Ps/Phs), with Phs the half-filling pressure; GP is the relative adsorption.
-/

open Real

namespace RelativeAdsorptionAtALiquidVapour

/-- For positive adsorptions G1, G2 and D1 ≠ 0, the relative adsorption G2 − G1·D2/D1 is unchanged when the dividing surface moves a distance dsh towards the vapour. -/
theorem relative_adsorption_invariant_under_surface_shift (r1l r1v r2l r2v G1 G2 dsh D1 D2 : ℝ) (hr1l : 0 < r1l) (hr1v : 0 < r1v) (hr2l : 0 < r2l)
    (hr2v : 0 < r2v) (hG1 : 0 < G1) (hG2 : 0 < G2) (hdsh : 0 < dsh) (hne : D1 ≠ 0)
    (eD1 : D1 = r1l - r1v) (eD2 : D2 = r2l - r2v) :
    G2 - D2 * dsh - (G1 - D1 * dsh) * D2 / D1 = G2 - G1 * D2 / D1 := by
  subst eD2 eD1
  field_simp
  ring

/-- For positive G1 and sexc and D1 ≠ 0, the relative surface excess entropy sexc − G1·Ds/D1 is unchanged when the dividing surface moves a distance dsh towards the vapour. -/
theorem relative_excess_entropy_invariant_under_surface_shift (r1l r1v sliq svap G1 sexc dsh D1 Ds : ℝ) (hr1l : 0 < r1l) (hr1v : 0 < r1v)
    (hsliq : 0 < sliq) (hsvap : 0 < svap) (hG1 : 0 < G1) (hsexc : 0 < sexc) (hdsh : 0 < dsh)
    (hne : D1 ≠ 0) (eD1 : D1 = r1l - r1v) (eDs : Ds = sliq - svap) :
    sexc - Ds * dsh - (G1 - D1 * dsh) * Ds / D1 = sexc - G1 * Ds / D1 := by
  subst eDs eD1
  field_simp
  ring

/-- With y = Kk·exp(mu/tt), tt times the derivative of the logarithm of the site's grand partition function 1 + y with respect to mu equals the occupation probability y/(1 + y). -/
theorem site_occupation_from_grand_partition_function (mu tt Kk : ℝ) (htt : 0 < tt) (hKk : 0 < Kk) :
    tt * deriv (fun mu ↦ log (1 + Kk * exp (mu / tt))) mu = Kk * exp (mu / tt) / (1 + Kk * exp (mu / tt)) := by
  have hder : HasDerivAt (fun mu ↦ log (1 + Kk * exp (mu / tt))) _ mu :=
    ((((hasDerivAt_id' _).div_const tt).exp.const_mul Kk).const_add 1).log (by positivity)
  rw [hder.deriv]
  field_simp

/-- For the change in surface tension −nn·tt·ln(1 + Kk·uu), the derivative with respect to the activity uu, multiplied by −uu/tt, equals the site-model adsorption nn·Kk·uu/(1 + Kk·uu). -/
theorem site_adsorption_from_tension_slope_in_activity (tt nn uu Kk : ℝ) (htt : 0 < tt) (hnn : 0 < nn) (huu : 0 < uu) (hKk : 0 < Kk) :
    (-(uu / tt)) * deriv (fun uu ↦ (-nn) * tt * log (1 + Kk * uu)) uu = nn * Kk * uu / (1 + Kk * uu) := by
  have hder : HasDerivAt (fun uu ↦ (-nn) * tt * log (1 + Kk * uu)) _ uu :=
    ((((hasDerivAt_id' _).const_mul Kk).const_add 1).log (by positivity)).const_mul ((-nn) * tt)
  rw [hder.deriv]
  field_simp

/-- For the change in surface tension −nn·tt·ln(1 + √(Ps/Phs)), the derivative with respect to the O₂ pressure Ps, multiplied by −2·Ps/tt, equals the site-model relative adsorption GP = nn·√(Ps/Phs)/(1 + √(Ps/Phs)). -/
theorem oxygen_adsorption_from_tension_slope_in_pressure (Ps Phs tt nn GP : ℝ) (hPs : 0 < Ps) (hPhs : 0 < Phs) (htt : 0 < tt) (hnn : 0 < nn)
    (eGP : GP = nn * √(Ps / Phs) / (1 + √(Ps / Phs))) :
    (-(2 * Ps / tt)) * deriv (fun Ps ↦ (-nn) * tt * log (1 + √(Ps / Phs))) Ps = GP := by
  subst eGP
  have hder : HasDerivAt (fun Ps ↦ (-nn) * tt * log (1 + √(Ps / Phs))) _ Ps :=
    (((((hasDerivAt_id' _).div_const Phs).sqrt (by positivity)).const_add 1).log (by positivity)).const_mul ((-nn) * tt)
  rw [hder.deriv]
  grind

end RelativeAdsorptionAtALiquidVapour
